import Mathlib

/-!
# Radial moments ⟨r⟩ and ⟨r²⟩ of a hydrogen-like atom

A nonrelativistic electron with reduced mass m is bound to a point nucleus of charge Ze. Its quantum numbers n and l are treated as positive reals, which excludes l = 0. With a = 4πε₀ħ²/(mZe²), Mone and Mtwo are the closed forms of ⟨r⟩/a and ⟨r²⟩/a².

The following is taken as given. Kramers' recursion reads (s+1)⟨rˢ⟩/n² − (2s+1)a⟨rˢ⁻¹⟩ + (s/4)[(2l+1)²−s²]a²⟨rˢ⁻²⟩ = 0. Also ⟨rˢ⟩/aˢ = (n/2)ˢI(s+1)/I(1), where I(σ) = ∫₀^∞ ξ^(2l+1+σ)e^(−ξ)L(ξ)² dξ and L is the Laguerre polynomial of order 2l+1 and degree kk = n−l−1. The generating function Σ I(σ)q^kk, summed over kk, contains a Legendre function of w = (1+q)/(1−q). It yields I(σ)/N, with N = (n+l)!/kk!, as finite sums in kk and pp = n+l+1 for σ = 1, 2, 3; in particular I(1)/N = pp+kk.
-/

open Real

namespace RadialMomentsRAndROf

/-- The closed form ⟨r⟩/a = [3n² − l(l+1)]/2 satisfies Kramers' recursion at s = 1, with ⟨r⁰⟩ = 1 and a⟨1/r⟩ = 1/n² inserted. -/
theorem mean_radius_satisfies_kramers_at_s_one (n l Mone : ℝ) (hn : 0 < n) (hl : 0 < l) (eMone : Mone = (3 * n ^ 2 - l * (l + 1)) / 2) :
    2 * Mone / n ^ 2 + ((2 * l + 1) ^ 2 - 1) / (4 * n ^ 2) = 3 := by
  subst eMone
  field_simp
  ring

/-- The closed forms ⟨r²⟩/a² = n²[5n² + 1 − 3l(l+1)]/2 and ⟨r⟩/a = [3n² − l(l+1)]/2 satisfy Kramers' recursion at s = 2, with ⟨r⁰⟩ = 1 inserted. -/
theorem mean_square_radius_satisfies_kramers_at_s_two (n l Mone Mtwo : ℝ) (hn : 0 < n) (hl : 0 < l)
    (eMone : Mone = (3 * n ^ 2 - l * (l + 1)) / 2)
    (eMtwo : Mtwo = n ^ 2 * (5 * n ^ 2 + 1 - 3 * l * (l + 1)) / 2) :
    3 * Mtwo / n ^ 2 + ((2 * l + 1) ^ 2 - 4) / 2 = 5 * Mone := by
  subst eMtwo eMone
  field_simp
  ring

/-- For q > 0 and q ≠ 1, the argument w = (1+q)/(1−q) of the Legendre function obeys 2q dw/dq = w² − 1. -/
theorem legendre_argument_derivative (q : ℝ) (hq : 0 < q) (hne : 1 - q ≠ 0) :
    2 * q * deriv (fun q ↦ (1 + q) / (1 - q)) q = ((1 + q) / (1 - q)) ^ 2 - 1 := by
  have hder : HasDerivAt (fun q ↦ (1 + q) / (1 - q)) _ q :=
    ((hasDerivAt_id' _).const_add 1).fun_div ((hasDerivAt_id' _).const_sub 1) hne
  rw [hder.deriv]
  field_simp
  ring

/-- The three-term sum in pp and kk for I(2)/N equals 2[3n² − l(l+1)]. -/
theorem laguerre_sum_two_closed_form (n l kk pp : ℝ) (hn : 0 < n) (hl : 0 < l) (ekk : kk = n - l - 1) (epp : pp = n + l + 1) :
    pp * (pp + 1) + 4 * pp * kk + kk * (kk - 1) = 2 * (3 * n ^ 2 - l * (l + 1)) := by
  subst epp ekk
  ring

/-- The four-term sum in pp and kk for I(3)/N equals 4n[5n² + 1 − 3l(l+1)]. -/
theorem laguerre_sum_three_closed_form (n l kk pp : ℝ) (hn : 0 < n) (hl : 0 < l) (ekk : kk = n - l - 1) (epp : pp = n + l + 1) :
    pp * (pp + 1) * (pp + 2) + 9 * pp * (pp + 1) * kk + 9 * pp * kk * (kk - 1) + kk * (kk - 1) * (kk - 2) = 4 * n * (5 * n ^ 2 + 1 - 3 * l * (l + 1)) := by
  subst epp ekk
  ring

/-- With I(2)/N = 2[3n² − l(l+1)] and I(1)/N = pp + kk inserted, (n/2)·I(2)/I(1) equals the closed form ⟨r⟩/a = [3n² − l(l+1)]/2. -/
theorem laguerre_ratio_equals_mean_radius (n l Mone kk pp : ℝ) (hn : 0 < n) (hl : 0 < l) (hne : pp + kk ≠ 0)
    (eMone : Mone = (3 * n ^ 2 - l * (l + 1)) / 2) (ekk : kk = n - l - 1)
    (epp : pp = n + l + 1) :
    n / 2 * 2 * (3 * n ^ 2 - l * (l + 1)) / (pp + kk) = Mone := by
  subst epp ekk eMone
  field_simp
  ring

/-- With I(3)/N = 4n[5n² + 1 − 3l(l+1)] and I(1)/N = pp + kk inserted, (n/2)²·I(3)/I(1) equals the closed form ⟨r²⟩/a² = n²[5n² + 1 − 3l(l+1)]/2. -/
theorem laguerre_ratio_equals_mean_square_radius (n l Mtwo kk pp : ℝ) (hn : 0 < n) (hl : 0 < l) (hne : pp + kk ≠ 0)
    (eMtwo : Mtwo = n ^ 2 * (5 * n ^ 2 + 1 - 3 * l * (l + 1)) / 2) (ekk : kk = n - l - 1)
    (epp : pp = n + l + 1) :
    (n / 2) ^ 2 * 4 * n * (5 * n ^ 2 + 1 - 3 * l * (l + 1)) / (pp + kk) = Mtwo := by
  subst epp ekk eMtwo
  field_simp
  ring

end RadialMomentsRAndROf
